import Mathlib

/-!
# Recombination-limited hydrogen release from a slab

A slab of thickness Ls loses hydrogen through two identical faces. Each face emits Ks·c² molecules per area and time, where c is the atomic concentration just inside it. No hydrogen returns or is trapped, and the recombination coefficient Ks and the diffusivity Ds are constant. The initial atomic concentration is cs0, and ts is the time. In the uniform model the concentration is the same across the thickness, with value cu at time ts. For finite diffusivity, Js is the number of atoms leaving each face per area and time, and the profile is taken as a parabola about the mean. This holds for small β = Ks·Ls·cs0/Ds, after the initial profile has relaxed. The scaled time is wt = 4·Ks·cs0·ts/Ls. To first order in β, the flux differs from that of the uniform model by the relative correction (2β/3)(2 ln s − 1)/s with s = 1 + wt.
-/

open Real

namespace RecombinationLimitedHydrogenReleaseFromA

/-- The uniform-model concentration cs0/(1 + 4·Ks·cs0·ts/Ls) satisfies the atom balance of the slab: thickness times its time derivative equals −4·Ks·cu². -/
theorem uniform_concentration_satisfies_atom_balance (Ls Ks cs0 ts cu : ℝ) (hLs : 0 < Ls) (hKs : 0 < Ks) (hcs0 : 0 < cs0) (hts : 0 < ts)
    (ecu : cu = cs0 / (1 + 4 * Ks * cs0 * ts / Ls)) :
    Ls * deriv (fun ts ↦ cs0 / (1 + 4 * Ks * cs0 * ts / Ls)) ts = (-4) * Ks * cu ^ 2 := by
  subst ecu
  have hder : HasDerivAt (fun ts ↦ cs0 / (1 + 4 * Ks * cs0 * ts / Ls)) _ ts :=
    (hasDerivAt_const _ cs0).fun_div ((((hasDerivAt_id' _).const_mul (4 * Ks * cs0)).div_const Ls).const_add 1) (by positivity)
  rw [hder.deriv]
  field_simp
  ring

/-- At a distance Ls/2 from the midplane, the parabolic deviation from the mean concentration, Js/(Ds·Ls)·(Ls²/12 − x²), equals −Js·Ls/(6·Ds). -/
theorem parabolic_profile_deviation_at_face (Ls Ds Js : ℝ) (hLs : 0 < Ls) (hDs : 0 < Ds) (hJs : 0 < Js) :
    Js / (Ds * Ls) * (Ls ^ 2 / 12 - (Ls / 2) ^ 2) = (-Js) * Ls / (6 * Ds) := by
  field_simp
  ring

/-- With s replaced by the scaled time wt, the relative flux correction equals Ls²/(3·Ds·ts) times (ln wt − 1/2). -/
theorem late_time_flux_correction_eq (Ls Ds Ks cs0 ts wt : ℝ) (hLs : 0 < Ls) (hDs : 0 < Ds) (hKs : 0 < Ks) (hcs0 : 0 < cs0)
    (hts : 0 < ts) (ewt : wt = 4 * Ks * cs0 * ts / Ls) :
    2 * Ks * Ls * cs0 / (3 * Ds) * (2 * log wt - 1) / wt = Ls ^ 2 / (3 * Ds * ts) * (log wt - 1 / 2) := by
  subst ewt
  field_simp
  ring

end RecombinationLimitedHydrogenReleaseFromA
